import Mathlib

/-!
# Electron and hole currents in the middle region of a p-i-n diode under high injection

The middle region of a silicon p-i-n diode is described in one dimension, along x. Under high injection with quasi-neutrality, electrons and holes have the same density pv, and pd is its derivative with respect to x. Ef is the electric field along x, and qs is the positive elementary charge. The electron and hole mobilities are ms and hs. Vs is the thermal voltage, that is, the Boltzmann constant times the temperature, divided by qs. The Einstein relation gives the electron and hole diffusion coefficients, Dns = ms·Vs and Dps = hs·Vs. The current densities, positive along +x, are the sums of drift and diffusion: qs·ms·pv·Ef + qs·Dns·pd for electrons and qs·hs·pv·Ef − qs·Dps·pd for holes. Das = 2·Dns·Dps/(Dns + Dps) is the ambipolar diffusion coefficient.
-/

open Real

namespace ElectronAndHoleCurrentsInThe

/-- The hole mobility times the electron current density, minus the electron mobility times the hole current density, equals 2·qs·ms·hs·Vs times the density gradient pd. The electric field cancels. -/
theorem weighted_current_difference_eq_density_gradient_term (Ef pd ms hs Vs qs pv Dns Dps : ℝ) (hms : 0 < ms) (hhs : 0 < hs) (hVs : 0 < Vs)
    (hqs : 0 < qs) (hpv : 0 < pv) (eDns : Dns = ms * Vs) (eDps : Dps = hs * Vs) :
    hs * (qs * ms * pv * Ef + qs * Dns * pd) - ms * (qs * hs * pv * Ef - qs * Dps * pd) = 2 * qs * ms * hs * Vs * pd := by
  subst eDps eDns
  ring

/-- The ambipolar diffusion coefficient equals twice the product of the two mobilities and the thermal voltage, divided by the sum of the mobilities. -/
theorem ambipolar_diffusion_coefficient_from_mobilities (ms hs Vs Dns Dps Das : ℝ) (hms : 0 < ms) (hhs : 0 < hs) (hVs : 0 < Vs)
    (eDns : Dns = ms * Vs) (eDps : Dps = hs * Vs) (eDas : Das = 2 * Dns * Dps / (Dns + Dps)) :
    2 * ms * hs * Vs / (ms + hs) = Das := by
  subst eDas eDps eDns
  field_simp

end ElectronAndHoleCurrentsInThe
